import Mathlib

/-!
# Void growth in a metal line under bipolar current pulses with partial healing

A metal line carries current pulses of period T: first forward, with current density p for time r·T, then reverse, with current density magnitude q for time (1 − r)·T. A void, initially of zero length, grows at rate b·p during forward current and refills at rate g·b·q during reverse current, g being the healing efficiency. The coefficient b is constant (fixed temperature, no back-stress), and nucleation takes no time. With the effective current density Js = r·p − g·(1 − r)·q positive, the void gains b·T·Js per cycle. The line fails at the critical void length Ls, so the cycle-averaged failure time is Ls/(b·Js). The void first reaches Ls after n full cycles plus a further length x of forward growth. Jo = (1 − r)·q − g·r·p is the effective current density for a void at the opposite end, where the directions are exchanged.
-/

open Real

namespace VoidGrowthInAMetalLine

/-- With the critical length written as n·b·T·Js + x, the cycle-averaged failure time minus the first-crossing time n·T + x/(b·p) equals (x/b)·(1/Js − 1/p). -/
theorem averaged_failure_time_minus_first_crossing_time (r p q g b T x n Js : ℝ) (hr : 0 < r) (hp : 0 < p) (hq : 0 < q) (hg : 0 < g) (hb : 0 < b)
    (hT : 0 < T) (hx : 0 < x) (hn : 0 < n) (hne : b * Js ≠ 0) (hne1 : Js ≠ 0)
    (eJs : Js = r * p - g * (1 - r) * q) :
    (n * b * T * Js + x) / (b * Js) - (n * T + x / (b * p)) = x / b * (1 / Js - 1 / p) := by
  subst eJs
  field_simp
  ring

/-- At fixed currents and duty, the logarithmic derivative of the cycle-averaged failure time t = Ls/(b·Js) with respect to the healing efficiency, (g/t)·∂t/∂g, equals g·(1 − r)·q/Js. -/
theorem log_sensitivity_of_failure_time_to_healing_efficiency (r p q g b Ls Js : ℝ) (hr : 0 < r) (hp : 0 < p) (hq : 0 < q) (hg : 0 < g) (hb : 0 < b)
    (hLs : 0 < Ls) (hne : Ls / (b * Js) ≠ 0) (hne1 : b * (r * p - g * (1 - r) * q) ≠ 0)
    (hne2 : b * Js ≠ 0) (hne3 : Js ≠ 0) (eJs : Js = r * p - g * (1 - r) * q) :
    g * deriv (fun g ↦ Ls / (b * (r * p - g * (1 - r) * q))) g / (Ls / (b * Js)) = g * (1 - r) * q / Js := by
  subst eJs
  have hder : HasDerivAt (fun g ↦ Ls / (b * (r * p - g * (1 - r) * q))) _ g :=
    (hasDerivAt_const _ Ls).fun_div (((((hasDerivAt_id' _).mul_const (1 - r)).mul_const q).const_sub (r * p)).const_mul b) hne1
  rw [hder.deriv]
  field_simp
  ring

/-- The effective current densities Js and Jo at the two ends of the line add up to (1 − g) times the cycle average of the current density magnitude, r·p + (1 − r)·q. -/
theorem sum_of_effective_current_densities_at_both_ends (r p q g Jo Js : ℝ) (hr : 0 < r) (hp : 0 < p) (hq : 0 < q) (hg : 0 < g)
    (eJo : Jo = (1 - r) * q - g * r * p) (eJs : Js = r * p - g * (1 - r) * q) :
    Js + Jo = (1 - g) * (r * p + (1 - r) * q) := by
  subst eJs eJo
  ring

end VoidGrowthInAMetalLine
